import Mathlib

/-!
# The density matrix functional of the Hubbard dimer

The Hubbard dimer has two electrons on two sites with orthonormal orbitals, hopping t and on-site repulsion U > 0. For a real singlet with one-particle density matrix γ per spin, x = γ₁₁ − 1/2 and y = γ₁₂, with R² = x² + y² ≤ 1/4. The pure-state functional W is the least interaction energy at fixed x and y. Its form for R > 0 is taken as given: W/U = [x² + (y²/2)(1 − √(1 − 4R²))]/R². Mixtures of real singlets reach a lower interaction energy where y² < |x|(1 − 2|x|). For the symmetric dimer (equal site energies, t > 0), u = U/t, ef is the exact ground-state energy and hf is the restricted Hartree–Fock energy. Both energies are in units of t, and their closed forms enter as hypotheses.
-/

open Real

namespace TheDensityMatrixFunctionalOfThe

/-- On the axis y = 0 with x > 0, the expression for W/U equals 1. -/
theorem pure_state_functional_on_x_axis (x : ℝ) (hx : 0 < x) (hne : x ^ 2 + 0 ^ 2 ≠ 0) :
    (x ^ 2 + 0 ^ 2 / 2 * (1 - √(1 - 4 * (x ^ 2 + 0 ^ 2)))) / (x ^ 2 + 0 ^ 2) = 1 := by
  field_simp
  ring

/-- For positive x and y, the ellipse expression 16(x − 1/4)² + 8y² − 1 equals 8 times y² − x(1 − 2x), the difference of the two sides of the condition for mixtures to lie below W. -/
theorem ensemble_region_ellipse_identity (x y : ℝ) (hx : 0 < x) (hy : 0 < y) :
    16 * (x - 1 / 4) ^ 2 + 8 * y ^ 2 - 1 = 8 * (y ^ 2 - x * (1 - 2 * x)) := by
  ring

/-- On the axis x = 0 with y > 0, the expression for W/U reduces to (1 − √(1 − 4y²))/2. -/
theorem pure_state_functional_on_y_axis (y : ℝ) (hy : 0 < y) (hne : 0 ^ 2 + y ^ 2 ≠ 0) :
    (0 ^ 2 + y ^ 2 / 2 * (1 - √(1 - 4 * (0 ^ 2 + y ^ 2)))) / (0 ^ 2 + y ^ 2) = (1 - √(1 - 4 * y ^ 2)) / 2 := by
  field_simp
  ring

/-- Given the ground-state energy ef = u/2 − √(u²/4 + 4) and the restricted Hartree–Fock energy hf = u/2 − 2 of the symmetric dimer, the correlation energy ef − hf is 2 − √(u²/4 + 4), in units of t. -/
theorem symmetric_dimer_correlation_energy (u ef hf : ℝ) (hu : 0 < u) (eef : ef = u / 2 - √(u ^ 2 / 4 + 4)) (ehf : hf = u / 2 - 2) :
    ef - hf = 2 - √(u ^ 2 / 4 + 4) := by
  subst ehf eef
  ring

end TheDensityMatrixFunctionalOfThe
